import Mathlib

/-!
# Splitting an electromigration sample between two stress temperatures

Electromigration lifetimes measured at two stress temperatures are extrapolated to a lower use temperature. Lifetimes are independent and lognormal, every specimen runs to failure, and the log lifetime has the same standard deviation s at both stress temperatures. The log median lifetime is al + En·x, with x = 1/(kT), activation energy En and constant al.

xL, xH and xu are the values of x at the lower stress, higher stress and use temperatures; g = xL − xH and q = xu − xL. The extrapolated log median is a times the mean log lifetime at xL minus b times that at xH. Ssum is (2xu − xL − xH)/(xL − xH). The groups contain nL specimens at xL and nH at xH, with N = nL + nH. The fraction at xL is fr = nL/N, and fs = a/(a + b) is its optimal value.
-/

open Real

namespace SplittingAnElectromigrationSampleBetweenTwo

/-- The weights a and b of the two group averages differ by exactly one. -/
theorem extrapolation_weights_difference_eq_one (xH g q xL xu a b : ℝ) (hxH : 0 < xH) (hg : 0 < g) (hq : 0 < q) (hne : xL - xH ≠ 0)
    (exL : xL = xH + g) (exu : xu = xL + q) (ea : a = (xu - xH) / (xL - xH))
    (eb : b = (xu - xL) / (xL - xH)) :
    a - b = 1 := by
  subst eb ea exu exL
  field_simp
  ring

/-- Weighting the log medians at the two stress temperatures with a and −b gives the log median at the use temperature. -/
theorem weighted_log_medians_eq_use_log_median (xH g q al En xL xu a b : ℝ) (hxH : 0 < xH) (hg : 0 < g) (hq : 0 < q) (hal : 0 < al)
    (hEn : 0 < En) (hne : xL - xH ≠ 0) (exL : xL = xH + g) (exu : xu = xL + q)
    (ea : a = (xu - xH) / (xL - xH)) (eb : b = (xu - xL) / (xL - xH)) :
    a * (al + En * xL) - b * (al + En * xH) = al + En * xu := by
  subst eb ea exu exL
  field_simp
  ring

/-- The variance of the extrapolated log median, in units of s²/N, equals Ssum² times a penalty factor. This factor is one plus (fr − fs)²/(fr(1 − fr)). -/
theorem variance_factor_eq_optimum_times_split_penalty (xH g q nL nH xL xu Ssum a b fr fs : ℝ) (hxH : 0 < xH) (hg : 0 < g) (hq : 0 < q)
    (hnL : 0 < nL) (hnH : 0 < nH) (hne : xL - xH ≠ 0) (hne1 : a + b ≠ 0) (hne2 : 1 - fr ≠ 0)
    (hne3 : fr * (1 - fr) ≠ 0) (exL : xL = xH + g) (exu : xu = xL + q)
    (eSsum : Ssum = (2 * xu - xL - xH) / (xL - xH)) (ea : a = (xu - xH) / (xL - xH))
    (eb : b = (xu - xL) / (xL - xH)) (efr : fr = nL / (nL + nH)) (efs : fs = a / (a + b)) :
    a ^ 2 / fr + b ^ 2 / (1 - fr) = Ssum ^ 2 * (1 + (fr - fs) ^ 2 / (fr * (1 - fr))) := by
  subst efs efr eb ea eSsum exu exL
  grind

/-- For equal groups, the variance of the extrapolated log median in units of s²/N is Ssum² times (1 + 1/Ssum²). -/
theorem equal_groups_variance_factor (xH g q xL xu Ssum a b : ℝ) (hxH : 0 < xH) (hg : 0 < g) (hq : 0 < q) (hne : xL - xH ≠ 0)
    (hne1 : Ssum ^ 2 ≠ 0) (exL : xL = xH + g) (exu : xu = xL + q)
    (eSsum : Ssum = (2 * xu - xL - xH) / (xL - xH)) (ea : a = (xu - xH) / (xL - xH))
    (eb : b = (xu - xL) / (xL - xH)) :
    2 * a ^ 2 + 2 * b ^ 2 = Ssum ^ 2 * (1 + 1 / Ssum ^ 2) := by
  subst eb ea eSsum exu exL
  grind

/-- The variance of the estimated activation energy, in units of s²/(N(xL − xH)²), equals four plus (1 − 2fr)²/(fr(1 − fr)). -/
theorem activation_energy_variance_factor (nL nH fr : ℝ) (hnL : 0 < nL) (hnH : 0 < nH) (hne : 1 - fr ≠ 0)
    (hne1 : fr * (1 - fr) ≠ 0) (efr : fr = nL / (nL + nH)) :
    1 / fr + 1 / (1 - fr) = 4 + (1 - 2 * fr) ^ 2 / (fr * (1 - fr)) := by
  subst efr
  grind

end SplittingAnElectromigrationSampleBetweenTwo
